import Mathlib

/-!
# Detailed-balance relations for the reduction of TiO₂ by hydrogen atoms

Hydrogen atoms reduce TiO₂ at temperature T through three reversible steps on bare (Oₛ) and covered (OHₛ) surface sites:
(1) H+Oₛ ⇌ OHₛ,
(2) H+OHₛ ⇌ H₂+Oₛ,
(3) H+OHₛ+½TiO₂ ⇌ H₂O+Oₛ+½Ti.
Mass-action rates and detailed balance are assumed, so each step's RT ln(forward/backward coefficient) equals the coverage-independent part of its affinity (R is the gas constant).

The chemical potentials of H, H₂, H₂O, TiO₂ and Ti are mA, mB, mC, mD and mE; gs is the coverage-independent part of the chemical potential difference, covered minus bare site. Asym is the affinity of recombination, 2H → H₂; Bsym is minus the affinity of reduction, ½TiO₂+H₂ → ½Ti+H₂O; al = Asym/(RT) and be = Bsym/(RT). The steps' forward rate coefficients are k1p, k2p, k3p and the backward ones k1m, k2m, k3m, gas pressures included. The theorems take all variables except Asym and Bsym positive.
-/

open Real

namespace DetailedBalanceRelationsForTheReduction

/-- The coverage-independent affinities of steps 1 and 2 add up to the recombination affinity Asym; the site term gs cancels. -/
theorem affinities_of_steps_one_and_two_sum_to_recombination_affinity (mA mB gs Asym : ℝ) (hmA : 0 < mA) (hmB : 0 < mB) (hgs : 0 < gs)
    (eAsym : Asym = 2 * mA - mB) :
    mA - gs + (mA + gs - mB) = Asym := by
  subst eAsym
  ring

/-- If the ratio of forward to backward coefficient products is exp(al) for steps 1 and 2 and exp(al − be) for steps 1 and 3, then the ratio k2p·k3m/(k2m·k3p) for the reoxidation cycle (step 3 backward, then step 2) equals exp(be). -/
theorem reoxidation_cycle_coefficient_ratio_eq_exp_be (k1p k1m k2p k3p al be k2m k3m : ℝ) (hk1p : 0 < k1p) (hk1m : 0 < k1m) (hk2p : 0 < k2p)
    (hk3p : 0 < k3p) (hal : 0 < al) (hbe : 0 < be) (ek2m : k2m = k1p * k2p * exp (-al) / k1m)
    (ek3m : k3m = k1p * k3p * exp (be - al) / k1m) :
    k2p * k3m / (k2m * k3p) = exp be := by
  subst ek3m ek2m
  simp only [Real.exp_add, Real.exp_sub, Real.exp_neg]
  field_simp

end DetailedBalanceRelationsForTheReduction
